import Mathlib

/-!
# Cutoff frequency of a field-effect transistor: channel current, overlap and velocity saturation

An n-channel transistor in saturation has channel length Ls, constant mobility ms, gate overdrive Vs and gate capacitance C₀; the channel is gradual, without traps, body or series resistance. The mobile charge is proportional to a voltage U, equal to Vs at the source. With y = 1 − x/Ls, x the distance from the source, the drift current is I = C₀·ms·U·(dU/dy)/Ls². The cutoff frequency f_T is transconductance over 2π times input capacitance. Intrinsically that capacitance is C_gs = (2/3)C₀; source and drain overlaps, each of length Lo, add C_ov = (2Lo/Ls)C₀.

Separately, without overlap, let the drift velocity be ms·E/(1 + ms·E/v) in field E, reaching v at the drain, where U = P. Then (Vs − P)² = 2P·v·Ls/ms. The dimensionless overdrive is z = ms·Vs/(v·Ls), pz = ms·P/(v·Ls) is the dimensionless drain value, and bz = 1 − 1/√(1 + 2z).
-/

open Real

namespace CutoffFrequencyOfAFieldEffect

/-- For the profile U = Vs·√y, the drift current per gate capacitance, ms·U·(dU/dy)/Ls², has the same value Vs/(2τ) at every y > 0, where τ = Ls²/(ms·Vs). -/
theorem sqrt_profile_carries_uniform_current (y Vs Ls ms : ℝ) (hy : 0 < y) (hVs : 0 < Vs) (hLs : 0 < Ls) (hms : 0 < ms) :
    ms * Vs * √y * deriv (fun y ↦ Vs * √y) y / Ls ^ 2 = Vs / (2 * Ls ^ 2 / (ms * Vs)) := by
  have hder : HasDerivAt (fun y ↦ Vs * √y) _ y :=
    ((hasDerivAt_id' _).sqrt (by positivity)).const_mul Vs
  rw [hder.deriv]
  field_simp

/-- The ratio C_gs/(C_gs + C_ov), by which overlap lowers the cutoff frequency, equals 1/(1 + 3Lo/Ls). -/
theorem overlap_capacitance_factor (Ls Lo : ℝ) (hLs : 0 < Ls) (hLo : 0 < Lo) :
    2 / 3 / (2 / 3 + 2 * Lo / Ls) = 1 / (1 + 3 * Lo / Ls) := by
  field_simp

/-- The derivative of the overlap factor 1/(1 + 3Lo/Ls) with respect to the overlap length Lo is −3/Ls at Lo = 0. -/
theorem overlap_factor_slope_at_zero_overlap (Ls : ℝ) (hLs : 0 < Ls) (hne : 1 + 3 * 0 / Ls ≠ 0) :
    deriv (fun Lo ↦ 1 / (1 + 3 * Lo / Ls)) 0 = (-3) / Ls := by
  have hder : HasDerivAt (fun Lo ↦ 1 / (1 + 3 * Lo / Ls)) _ 0 :=
    (hasDerivAt_const _ 1).fun_div ((((hasDerivAt_id' _).const_mul 3).div_const Ls).const_add 1) (by positivity)
  rw [hder.deriv]
  ring

/-- For z > 0, the drain value pz = z + 1 − √(1 + 2z) satisfies (z − pz)² = 2pz, the dimensionless form of the integrated channel equation with velocity saturation. -/
theorem drain_value_solves_velocity_saturation_equation (z pz : ℝ) (hz : 0 < z) (epz : pz = z + 1 - √(1 + 2 * z)) :
    (z - pz) ^ 2 = 2 * pz := by
  subst epz
  grind

/-- For z > 0, the derivative of the dimensionless drain value z + 1 − √(1 + 2z) with respect to the dimensionless overdrive z is bz = 1 − 1/√(1 + 2z). -/
theorem derivative_of_drain_value_with_respect_to_overdrive (z bz : ℝ) (hz : 0 < z) (ebz : bz = 1 - 1 / √(1 + 2 * z)) :
    deriv (fun z ↦ z + 1 - √(1 + 2 * z)) z = bz := by
  subst ebz
  have hder : HasDerivAt (fun z ↦ z + 1 - √(1 + 2 * z)) _ z :=
    ((hasDerivAt_id' _).add_const 1).fun_sub ((((hasDerivAt_id' _).const_mul 2).const_add 1).sqrt (by positivity))
  rw [hder.deriv]
  ring

end CutoffFrequencyOfAFieldEffect
